import Mathlib

/-!
# Bias from a Gaussian ³²S¹⁶O⁺ interference in the mass-spectrometric reading of ⁴⁸Ti⁺

A mass spectrum contains the analyte ⁴⁸Ti⁺ and, a mass separation d above it, the interference ³²S¹⁶O⁺. Both peaks are Gaussian with the same full width at half maximum w; a unit-height peak has the value g(y) = exp(−4 ln 2 · y²/w²) at distance y from its centre. The signals add, and nothing is subtracted. Qs is the ratio of interference height to analyte height, independent of the resolving power. The separation counted in full widths, s = d/w, is proportional to the resolving power.

The relative bias is the interference signal divided by the analyte signal where the reading is taken. At the analyte centre it is Qs · exp(−4 ln 2 · s²). At a mass offset u from that centre, positive towards the interference, it is Qs · g(u − d)/g(u). In the theorems, log is the natural logarithm.
-/

open Real

namespace BiasFromAGaussianSO

/-- For positive s and Qs, s times the derivative with respect to s of the logarithm of the centre bias Qs · exp(−4 ln 2 · s²) equals −8 s² ln 2. This is the slope of the bias against the peak separation s on logarithmic axes. -/
theorem log_slope_of_centre_bias (s Qs : ℝ) (hs : 0 < s) (hQs : 0 < Qs) :
    s * deriv (fun s ↦ log (Qs * exp ((-4) * log 2 * s ^ 2))) s = (-8) * s ^ 2 * log 2 := by
  have hder : HasDerivAt (fun s ↦ log (Qs * exp ((-4) * log 2 * s ^ 2))) _ s :=
    ((((hasDerivAt_id' _).fun_pow 2).const_mul ((-4) * log 2)).exp.const_mul Qs).log (by positivity)
  rw [hder.deriv]
  field_simp
  ring

/-- For positive w and d, the exponent of g(u − d)/g(u), which gives the bias at offset u, equals the exponent at the analyte centre, −4 ln 2 · (d/w)², multiplied by 1 − 2u/d. -/
theorem offset_bias_exponent_eq_centre_exponent_mul_factor (u w d : ℝ) (hw : 0 < w) (hd : 0 < d) :
    (-4) * log 2 * ((u - d) ^ 2 - u ^ 2) / w ^ 2 = (-4) * log 2 * (d / w) ^ 2 * (1 - 2 * u / d) := by
  field_simp
  ring

/-- For positive w and d, the exponent of g(u − d)/g(u) equals the exponent at the analyte centre, −4 ln 2 · d²/w², plus the term 8 ln 2 · u·d/w², which is linear in the offset u. -/
theorem offset_bias_exponent_eq_centre_exponent_add_linear_term (u w d : ℝ) (hw : 0 < w) (hd : 0 < d) :
    (-4) * log 2 * ((u - d) ^ 2 - u ^ 2) / w ^ 2 = (-4) * log 2 * d ^ 2 / w ^ 2 + 8 * log 2 * u * d / w ^ 2 := by
  ring

end BiasFromAGaussianSO
